import Mathlib

/-!
# Effective field and vortex charge of composite fermions near filling factor 3/2

Electrons of total areal density Nn lie in a plane in a perpendicular magnetic field Bf. The lower spin branch of the lowest Landau level is full and holds Bf/phi electrons per area, where phi = h/e is the flux quantum. The upper branch is partly filled, at Jain fractions n/(2pn + sg). Here n is the number of filled composite-fermion levels, 2p is the number of flux quanta attached to each electron against the field, and sg is the sign in the denominator, taken positive here (sg = 1 for the Jain fractions). The attached flux is assumed to be spread uniformly, which gives the effective field. In a second picture, each electron is bound to a 2p-fold vortex of charge +κe, with e the elementary charge and κ = 2pn/(2pn + sg).
-/

open Real

namespace EffectiveFieldAndVortexChargeOf

/-- At upper-branch filling n/(2pn + sg), subtracting the uniformly spread attached flux from the field Bf leaves the effective field sg·Bf/(2pn + sg). -/
theorem effective_field_at_jain_fraction (p n sg Bf phi : ℝ) (hp : 0 < p) (hn : 0 < n) (hsg : 0 < sg) (hBf : 0 < Bf)
    (hphi : 0 < phi) :
    Bf - 2 * p * phi * (n / (2 * p * n + sg)) * Bf / phi = sg * Bf / (2 * p * n + sg) := by
  field_simp
  ring

/-- For the vortex charge κ = 2pn/(2pn + sg), in units of e, the quantity 1 − 1/κ equals −sg/(2pn). -/
theorem one_sub_inverse_vortex_charge (p n sg : ℝ) (hp : 0 < p) (hn : 0 < n) (hsg : 0 < sg) :
    1 - (2 * p * n + sg) / (2 * p * n) = (-sg) / (2 * p * n) := by
  field_simp
  ring

/-- With two flux quanta attached to each upper-branch electron and total density Nn, the effective field is three times the difference between Bf and 2·phi·Nn/3, the field at filling factor 3/2. -/
theorem effective_field_eq_three_times_field_offset (Bf phi Nn : ℝ) (hBf : 0 < Bf) (hphi : 0 < phi) (hNn : 0 < Nn) :
    Bf - 2 * phi * (Nn - Bf / phi) = 3 * (Bf - 2 * phi * Nn / 3) := by
  field_simp
  ring

end EffectiveFieldAndVortexChargeOf
